import Mathlib

/-!
# Contact pressure of a gold pad in an elastic dielectric

A round gold pad of radius a fills a hole in a wide, isotropic, elastic dielectric between rigid flat plates that allow sideways sliding. The pad is an elastic cubic crystal with a cube axis vertical and stiffnesses c11 and c12. It is heated after contact, with constant material data, and the plates follow the free thermal expansion of the dielectric. The free thermal strain of the pad since contact exceeds that of the dielectric by d.

The dielectric has shear modulus g and first Lamé parameter lam. The lateral pressure q, added since contact, displaces it radially by q·a²/(2·g·r) at distance r from the axis, on top of its free thermal expansion. Tensile stress is positive. wsol is the strain by which the lateral pressure widens the hole, and psol is the vertical contact pressure.
-/

open Real

namespace ContactPressureOfAGoldPad

/-- For the radial displacement q·a²/(2·g·r), Hooke's law gives the radial stress −q in the dielectric at the wall of the hole, r = a. -/
theorem radial_stress_at_wall_eq_neg_pressure (g q a lam : ℝ) (hg : 0 < g) (hq : 0 < q) (ha : 0 < a) (hlam : 0 < lam) :
    lam * (deriv (fun r ↦ q * a ^ 2 / (2 * g) / r) a + q * a ^ 2 / (2 * g) / a / a) + 2 * g * deriv (fun r ↦ q * a ^ 2 / (2 * g) / r) a = -q := by
  have hder : HasDerivAt (fun r ↦ q * a ^ 2 / (2 * g) / r) _ a :=
    (hasDerivAt_const _ (q * a ^ 2 / (2 * g))).fun_div (hasDerivAt_id' _) (by positivity)
  rw [hder.deriv]
  field_simp
  ring

/-- The displacement at the wall divided by the radius of the hole is q/(2·g). -/
theorem hole_widening_strain_eq_pressure_div_two_shear_modulus (g q a : ℝ) (hg : 0 < g) (hq : 0 < q) (ha : 0 < a) :
    q * a ^ 2 / (2 * g) / a / a = q / (2 * g) := by
  field_simp

/-- With the given formulas for psol and wsol, the vertical contact pressure exceeds the lateral pressure 2·g·wsol by (c11 + 2·c12)·d·(c11 − c12)/(2·g + c11 + c12). -/
theorem vertical_sub_lateral_pressure (c11 c12 g d psol wsol : ℝ) (hc11 : 0 < c11) (hc12 : 0 < c12) (hg : 0 < g) (hd : 0 < d)
    (epsol : psol = (c11 + 2 * c12) * d * (2 * g + c11 - c12) / (2 * g + c11 + c12))
    (ewsol : wsol = (c11 + 2 * c12) * d / (2 * g + c11 + c12)) :
    psol - 2 * g * wsol = (c11 + 2 * c12) * d * (c11 - c12) / (2 * g + c11 + c12) := by
  subst ewsol epsol
  ring

/-- The contact pressure for rigid walls, (c11 + 2·c12)·d, divided by the contact pressure psol for a wall of shear modulus g is 1 + 2·c12/(2·g + c11 − c12). -/
theorem rigid_wall_pressure_div_contact_pressure (c11 c12 g d psol : ℝ) (hc11 : 0 < c11) (hc12 : 0 < c12) (hg : 0 < g) (hd : 0 < d)
    (hne : psol ≠ 0) (hne1 : 2 * g + c11 - c12 ≠ 0)
    (epsol : psol = (c11 + 2 * c12) * d * (2 * g + c11 - c12) / (2 * g + c11 + c12)) :
    (c11 + 2 * c12) * d / psol = 1 + 2 * c12 / (2 * g + c11 - c12) := by
  subst epsol
  field_simp
  ring

end ContactPressureOfAGoldPad
